import Mathlib

/-!
# Fluoride carry-over by mist in a recirculating scrubber

A scrubber washes hydrogen fluoride out of an exhaust gas with recirculated, well-mixed liquor. The fraction p of the inlet fluoride escapes as gas; the rest is captured and leaves the liquor only with the blowdown and with the mist that escapes through the stack. B and M are the volume flows of liquor in blowdown and mist, the mist being counted before any drying. At steady state, M/(B + M) is the mist share, the fraction of captured fluoride that leaves as mist, and p + (1 − p)·M/(B + M) is the total penetration, the fraction of inlet fluoride that leaves through the stack.

For the change over time t, the liquor volume Vol, the flows, p and the inlet rate Fs of fluoride (moles per time) are constant. The fluoride concentration of the liquor is ci at time zero and conc at time t; cinf = (1 − p)·Fs/(B + M) is its steady value.
-/

open Real

namespace FluorideCarryOverByMistIn

/-- The total penetration equals the mist share M/(B + M) plus the gas escape p multiplied by one minus the mist share. -/
theorem penetration_eq_mist_share_add_gas_term (B M p : ℝ) (hB : 0 < B) (hM : 0 < M) (hp : 0 < p) :
    p + (1 - p) * M / (B + M) = M / (B + M) + (1 - M / (B + M)) * p := by
  ring

/-- The derivative of the total penetration with respect to the gas escape p, at fixed blowdown and mist flows, is one minus the mist share. -/
theorem deriv_penetration_wrt_gas_escape (B M p : ℝ) (hB : 0 < B) (hM : 0 < M) (hp : 0 < p) :
    deriv (fun p ↦ p + (1 - p) * M / (B + M)) p = 1 - M / (B + M) := by
  have hder : HasDerivAt (fun p ↦ p + (1 - p) * M / (B + M)) _ p :=
    (hasDerivAt_id' _).fun_add ((((hasDerivAt_id' _).const_sub 1).mul_const M).div_const (B + M))
  rw [hder.deriv]
  ring

/-- When the blowdown is cut from B to B/5 at unchanged mist flow, the mist share is multiplied by 5(B + M)/(B + 5M). -/
theorem mist_share_ratio_of_fivefold_blowdown_cut (B M : ℝ) (hB : 0 < B) (hM : 0 < M) :
    M / (B / 5 + M) / (M / (B + M)) = 5 * (B + M) / (B + 5 * M) := by
  field_simp

/-- A concentration whose difference from cinf decays exponentially with time constant Vol/(B + M) satisfies the fluoride balance of the liquor: the rate of accumulation is the capture rate minus the removal rate by blowdown and mist. -/
theorem exponential_concentration_satisfies_fluoride_balance (B M Vol t Fs ci p cinf conc : ℝ) (hB : 0 < B) (hM : 0 < M) (hVol : 0 < Vol) (ht : 0 < t)
    (hFs : 0 < Fs) (hci : 0 < ci) (hp : 0 < p) (ecinf : cinf = (1 - p) * Fs / (B + M))
    (econc : conc = cinf + (ci - cinf) * exp ((-(B + M)) * t / Vol)) :
    Vol * deriv (fun t ↦ (1 - p) * Fs / (B + M) + (ci - (1 - p) * Fs / (B + M)) * exp ((-(B + M)) * t / Vol)) t = (1 - p) * Fs - (B + M) * conc := by
  subst econc ecinf
  have hder : HasDerivAt (fun t ↦ (1 - p) * Fs / (B + M) + (ci - (1 - p) * Fs / (B + M)) * exp ((-(B + M)) * t / Vol)) _ t :=
    ((((hasDerivAt_id' _).const_mul (-(B + M))).div_const Vol).exp.const_mul (ci - (1 - p) * Fs / (B + M))).const_add ((1 - p) * Fs / (B + M))
  rw [hder.deriv]
  field_simp
  ring

/-- At time zero, the exponential expression for the fluoride concentration has the value ci. -/
theorem exponential_concentration_at_time_zero (B M Vol Fs ci p : ℝ) (hB : 0 < B) (hM : 0 < M) (hVol : 0 < Vol) (hFs : 0 < Fs)
    (hci : 0 < ci) (hp : 0 < p) :
    (1 - p) * Fs / (B + M) + (ci - (1 - p) * Fs / (B + M)) * exp ((-(B + M)) * 0 / Vol) = ci := by
  norm_num

end FluorideCarryOverByMistIn
